import Mathlib

/-!
# End deflection and end slope of a cantilever under a point force

A straight, uniform beam is clamped at one end and bent by a normal point force P at its other end, with no couple applied there. L is the length of the beam and D its bending rigidity; L, D and P are positive. For small deflections in Euler–Bernoulli bending, the deflection at distance y from the clamp is taken to be P·y²·(3L − y)/(6D). The loaded end is at y = L, and the slope is the derivative of the deflection with respect to y.
-/

open Real

namespace EndDeflectionAndEndSlopeOf

/-- The deflection P·y²·(3L − y)/(6D), taken at the loaded end y = L, equals P·L³/(3D). -/
theorem end_deflection_under_end_force (L D P : ℝ) (hL : 0 < L) (hD : 0 < D) (hP : 0 < P) :
    P * L ^ 2 * (3 * L - L) / (6 * D) = P * L ^ 3 / (3 * D) := by
  ring

/-- The slope of the beam at its loaded end, divided by the deflection there, is 3/(2L). -/
theorem end_slope_div_end_deflection (L D P : ℝ) (hL : 0 < L) (hD : 0 < D) (hP : 0 < P)
    (hne : P * L ^ 2 * (3 * L - L) / (6 * D) ≠ 0) :
    deriv (fun y ↦ P * y ^ 2 * (3 * L - y) / (6 * D)) L / (P * L ^ 2 * (3 * L - L) / (6 * D)) = 3 / (2 * L) := by
  have hder : HasDerivAt (fun y ↦ P * y ^ 2 * (3 * L - y) / (6 * D)) _ L :=
    ((((hasDerivAt_id' _).fun_pow 2).const_mul P).fun_mul ((hasDerivAt_id' _).const_sub (3 * L))).div_const (6 * D)
  rw [hder.deriv]
  field_simp
  ring

end EndDeflectionAndEndSlopeOf
